import Mathlib

/-!
# Liquidus of a Dilute Ionic Melt: Solvent Activity and Solute Potential

A solvent salt with p cations and q anions per formula unit freezes as a pure solid from a fully dissociated melt at constant pressure. One solute unit brings sA cations and sB anions common with the solvent, and vc foreign cations and va foreign anions. In the Temkin model, cations and anions mix randomly on separate sublattices. In the dilute model, v1 and v2 foreign ions of two species per solute unit independently take any of m1 and m2 positions per solvent unit.

n1 and n2 are moles of solvent and solute, y = n2/n1, tt is temperature, tm the solvent's melting temperature. Divided by the gas constant are hf, the molar enthalpy of fusion at tm; dc, the molar heat capacity of liquid minus solid solvent; u1 − s1·tt, the liquid solvent's molar Gibbs energy; u2 − s2·tt, the solute's composition-independent term. For ν foreign ions per solute unit, bb = hf/(ν·tm).
-/

open Real

namespace LiquidusOfADiluteIonicMelt

/-- In the Temkin model, the derivative of the logarithm of the solvent activity with respect to y at y = 0 is minus the number of foreign ions per formula unit of solute, vc + va. -/
theorem deriv_log_temkin_activity_at_pure_solvent (p q sA sB vc va : ℝ) (hp : 0 < p) (hq : 0 < q) (hsA : 0 < sA) (hsB : 0 < sB)
    (hvc : 0 < vc) (hva : 0 < va) (hne : p + (sA + vc) * 0 ≠ 0)
    (hne1 : q + (sB + va) * 0 ≠ 0) :
    deriv (fun y ↦ p * log ((p + sA * y) / (p + (sA + vc) * y)) + q * log ((q + sB * y) / (q + (sB + va) * y))) 0 = -(vc + va) := by
  have hder : HasDerivAt (fun y ↦ p * log ((p + sA * y) / (p + (sA + vc) * y)) + q * log ((q + sB * y) / (q + (sB + va) * y))) _ 0 :=
    ((((((hasDerivAt_id' _).const_mul sA).const_add p).fun_div (((hasDerivAt_id' _).const_mul (sA + vc)).const_add p) (by positivity)).log (by positivity)).const_mul p).fun_add ((((((hasDerivAt_id' _).const_mul sB).const_add q).fun_div (((hasDerivAt_id' _).const_mul (sB + va)).const_add q) (by positivity)).log (by positivity)).const_mul q)
  rw [hder.deriv]
  field_simp
  ring

/-- For a constant heat capacity difference dc, the Gibbs energy of liquid minus solid solvent, divided by −R·tt, has the temperature derivative (hf + dc·(tt − tm))/tt². The numerator is the enthalpy of liquid minus solid solvent at tt, divided by R. -/
theorem gibbs_helmholtz_for_constant_heat_capacity_difference (tt tm hf dc : ℝ) (htt : 0 < tt) (htm : 0 < tm) (hhf : 0 < hf) (hdc : 0 < dc) :
    deriv (fun tt ↦ (-(hf * (1 - tt / tm) + dc * (tt - tm - tt * log (tt / tm)))) / tt) tt = (hf + dc * (tt - tm)) / tt ^ 2 := by
  have hder : HasDerivAt (fun tt ↦ (-(hf * (1 - tt / tm) + dc * (tt - tm - tt * log (tt / tm)))) / tt) _ tt :=
    (((((hasDerivAt_id' _).div_const tm).const_sub 1).const_mul hf).fun_add ((((hasDerivAt_id' _).sub_const tm).fun_sub ((hasDerivAt_id' _).fun_mul (((hasDerivAt_id' _).div_const tm).log (by positivity)))).const_mul dc)).fun_neg.fun_div (hasDerivAt_id' _) (by positivity)
  rw [hder.deriv]
  field_simp
  ring

/-- The derivative of the dilute melt's Gibbs energy with respect to the amount of solute n2 is the solute's composition-independent term plus a logarithmic term for each of the two foreign ion species (all divided by R). -/
theorem solute_potential_from_dilute_gibbs_energy (n1 n2 tt u1 s1 u2 s2 m1 m2 v1 v2 : ℝ) (hn1 : 0 < n1) (hn2 : 0 < n2) (htt : 0 < tt)
    (hu1 : 0 < u1) (hs1 : 0 < s1) (hu2 : 0 < u2) (hs2 : 0 < s2) (hm1 : 0 < m1) (hm2 : 0 < m2)
    (hv1 : 0 < v1) (hv2 : 0 < v2) :
    deriv (fun n2 ↦ n1 * (u1 - s1 * tt) + n2 * (u2 - s2 * tt) + tt * n2 * (v1 * (log (v1 * n2 / (m1 * n1)) - 1) + v2 * (log (v2 * n2 / (m2 * n1)) - 1))) n2 = u2 - s2 * tt + tt * (v1 * log (v1 * n2 / (m1 * n1)) + v2 * log (v2 * n2 / (m2 * n1))) := by
  have hder : HasDerivAt (fun n2 ↦ n1 * (u1 - s1 * tt) + n2 * (u2 - s2 * tt) + tt * n2 * (v1 * (log (v1 * n2 / (m1 * n1)) - 1) + v2 * (log (v2 * n2 / (m2 * n1)) - 1))) _ n2 :=
    (((hasDerivAt_id' _).mul_const (u2 - s2 * tt)).const_add (n1 * (u1 - s1 * tt))).fun_add (((hasDerivAt_id' _).const_mul tt).fun_mul (((((((hasDerivAt_id' _).const_mul v1).div_const (m1 * n1)).log (by positivity)).sub_const 1).const_mul v1).fun_add ((((((hasDerivAt_id' _).const_mul v2).div_const (m2 * n1)).log (by positivity)).sub_const 1).const_mul v2)))
  rw [hder.deriv]
  field_simp
  ring

/-- The liquidus temperature T = tm/(1 + y/bb) of the dilute model with constant enthalpy of fusion satisfies dT/dy = −T/(bb + y). -/
theorem deriv_dilute_liquidus_temperature (y tm bb : ℝ) (hy : 0 < y) (htm : 0 < tm) (hbb : 0 < bb) :
    deriv (fun y ↦ tm / (1 + y / bb)) y = (-(tm / (1 + y / bb))) / (bb + y) := by
  have hder : HasDerivAt (fun y ↦ tm / (1 + y / bb)) _ y :=
    (hasDerivAt_const _ tm).fun_div (((hasDerivAt_id' _).div_const bb).const_add 1) (by positivity)
  rw [hder.deriv]
  field_simp
  ring

end LiquidusOfADiluteIonicMelt
